import Mathlib

/-!
# Zeeman components of a nitrogen-vacancy spin 1 from its amplitude ratios

The ground triplet of a nitrogen-vacancy centre is modelled as a spin 1 with H/D = Jz² + wz·Jz + wx·Jx, where D > 0 and wz, wx are the Zeeman energies along and across the defect axis, divided by D. Write ws = wz and ks = wx/√2. A state with real amplitudes (a, b, c) for m = +1, 0, −1 is described by the ratios xs = −a/b and ys = −c/b, both assumed positive.

With energy E in units of D, the eigenvalue equation has the rows

m = +1: E = 1 + ws − ks/xs,
m = 0: E = −ks·(xs + ys),
m = −1: E = 1 − ws − ks/ys.

Both theorems take as premises the inversion formulas ks = 2·xs·ys/((xs + ys)(1 − 2·xs·ys)), with nonzero denominator, and ws = ks·(ys − xs)/(2·xs·ys).
-/

open Real

namespace ZeemanComponentsOfANitrogenVacancy

/-- With ks and ws given by the inversion formulas, the energy 1 + ws − ks/xs from the m = +1 row equals the energy −ks·(xs + ys) from the m = 0 row. -/
theorem plus_one_row_energy_eq_zero_row_energy (xs ys ks ws : ℝ) (hxs : 0 < xs) (hys : 0 < ys) (hne : (xs + ys) * (1 - 2 * xs * ys) ≠ 0)
    (eks : ks = 2 * xs * ys / ((xs + ys) * (1 - 2 * xs * ys)))
    (ews : ws = ks * (ys - xs) / (2 * xs * ys)) :
    1 + ws - ks / xs = (-ks) * (xs + ys) := by
  subst ews eks
  grind

/-- With ks and ws given by the inversion formulas, the energy 1 − ws − ks/ys from the m = −1 row equals the energy −ks·(xs + ys) from the m = 0 row. -/
theorem minus_one_row_energy_eq_zero_row_energy (xs ys ks ws : ℝ) (hxs : 0 < xs) (hys : 0 < ys) (hne : (xs + ys) * (1 - 2 * xs * ys) ≠ 0)
    (eks : ks = 2 * xs * ys / ((xs + ys) * (1 - 2 * xs * ys)))
    (ews : ws = ks * (ys - xs) / (2 * xs * ys)) :
    1 - ws - ks / ys = (-ks) * (xs + ys) := by
  subst ews eks
  grind

end ZeemanComponentsOfANitrogenVacancy
